import Mathlib

/-!
# Oxidation of germanium through an inert cap

Germanium oxidises to GeO₂ under an inert cap. O₂ dissolves by Henry's law, diffuses steadily through cap and oxide, and reacts at the germanium in first order (rate constant kr, a velocity); all GeO₂ stays in the film. The oxide thickness is x, the cap thickness lc. O₂ has diffusion coefficient dc and solubility sc (concentration per pressure) in the cap, dox and sox in the oxide. p is the gas pressure, n the number of GeO₂ units per volume, J the O₂ flux (molecules per area and time). The growth law is x² + a·x = b·t with time t and solution xs; b is bs1, and a is as1 without the cap, ac1 with it. ls1 is the oxide thickness with the same resistance as the cap. Without a cap but with initial oxide thickness q, x is the added oxide.
-/

open Real

namespace OxidationOfGermaniumThroughAnInert

/-- If the O₂ flux J is the gas pressure divided by the summed resistances of cap, oxide and reaction, then the growth rate J/n equals bs1/(2·x + ac1). -/
theorem growth_rate_from_series_resistance_flux (x lc dc sc dox sox kr p n J as1 ls1 ac1 bs1 : ℝ) (hx : 0 < x) (hlc : 0 < lc)
    (hdc : 0 < dc) (hsc : 0 < sc) (hdox : 0 < dox) (hsox : 0 < sox) (hkr : 0 < kr)
    (hp : 0 < p) (hn : 0 < n)
    (eJ : J = p / (lc / (dc * sc) + x / (dox * sox) + 1 / (kr * sox)))
    (eas1 : as1 = 2 * dox / kr) (els1 : ls1 = dox * sox * lc / (dc * sc))
    (eac1 : ac1 = as1 + 2 * ls1) (ebs1 : bs1 = 2 * dox * sox * p / n) :
    J / n = bs1 / (2 * x + ac1) := by
  subst ebs1 eac1 els1 eas1 eJ
  field_simp
  ring

/-- The initial growth rate under the cap, bs1/ac1, equals the gas pressure divided by n times the sum of the cap and reaction resistances. -/
theorem initial_growth_rate_eq_cap_and_reaction_in_series (lc dc sc dox sox kr p n as1 ls1 ac1 bs1 : ℝ) (hlc : 0 < lc) (hdc : 0 < dc)
    (hsc : 0 < sc) (hdox : 0 < dox) (hsox : 0 < sox) (hkr : 0 < kr) (hp : 0 < p) (hn : 0 < n)
    (eas1 : as1 = 2 * dox / kr) (els1 : ls1 = dox * sox * lc / (dc * sc))
    (eac1 : ac1 = as1 + 2 * ls1) (ebs1 : bs1 = 2 * dox * sox * p / n) :
    bs1 / ac1 = p / (n * (lc / (dc * sc) + 1 / (kr * sox))) := by
  subst ebs1 eac1 els1 eas1
  field_simp
  ring

/-- The oxide thickness xs = √(a²/4 + b·t) − a/2 has the time derivative b/(2·xs + a) at every time t > 0. -/
theorem deriv_thickness_eq_growth_rate (t a b xs : ℝ) (ht : 0 < t) (ha : 0 < a) (hb : 0 < b) (hne : 2 * xs + a ≠ 0)
    (exs : xs = √(a ^ 2 / 4 + b * t) - a / 2) :
    deriv (fun t ↦ √(a ^ 2 / 4 + b * t) - a / 2) t = b / (2 * xs + a) := by
  subst exs
  have hder : HasDerivAt (fun t ↦ √(a ^ 2 / 4 + b * t) - a / 2) _ t :=
    ((((hasDerivAt_id' _).const_mul b).const_add (a ^ 2 / 4)).sqrt (by positivity)).sub_const (a / 2)
  rw [hder.deriv]
  ring

/-- For growth on an initial oxide of thickness q, the difference of x² + a·x between the total thickness q + x and the initial thickness q equals x² + (a + 2·q)·x in the added thickness x. -/
theorem initial_oxide_adds_twice_its_thickness_to_linear_coefficient (x a q : ℝ) (hx : 0 < x) (ha : 0 < a) (hq : 0 < q) :
    (q + x) ^ 2 + a * (q + x) - q ^ 2 - a * q = x ^ 2 + (a + 2 * q) * x := by
  ring

end OxidationOfGermaniumThroughAnInert
